import Mathlib

/-!
# Supply-limited and ion-limited rates in the chlorine etching of GaN

A GaN film is etched in a Cl₂/Ar plasma. In the theorems, a is the etch rate Rₙ that the chlorine supply would set if ions were unlimited, and b is the etch rate Rᵢ that the ions would set if chlorine were unlimited. Both are positive, taken at the same pressure, and expressed as film thickness per time. Let θ be the fraction of surface sites that carry chlorine. The model assumes that chlorine is taken up on the bare fraction at the rate a(1 − θ), and that ions remove material from the covered fraction at the rate bθ. In the steady state these two rates are equal, and their common value is the etch rate. The expression a/(a + b) is the steady-state coverage θ.
-/

open Real

namespace SupplyLimitedAndIonLimitedRates

/-- At the coverage θ = a/(a + b), the chlorine uptake rate a(1 − θ) equals the ion removal rate bθ = ba/(a + b). -/
theorem coverage_balances_uptake_and_removal (a b : ℝ) (ha : 0 < a) (hb : 0 < b) :
    a * (1 - a / (a + b)) = b * a / (a + b) := by
  field_simp
  ring

/-- The square of the sum of the supply-limited rate a and the ion-limited rate b, minus four times their product, equals the square of their difference. -/
theorem squared_rate_sum_sub_four_product_eq_squared_difference (a b : ℝ) (ha : 0 < a) (hb : 0 < b) :
    (a + b) ^ 2 - 4 * a * b = (a - b) ^ 2 := by
  ring

end SupplyLimitedAndIonLimitedRates
